import Mathlib

/-!
# Pair creation in parallel electric and magnetic fields: scalar mean pair number and scalar-to-Dirac rate ratio

Constant, uniform, parallel electric and magnetic fields E, B > 0 create pairs of mass m and charges ±e from the vacuum of a scalar or Dirac field (ħ = c = 1). The pairs neither interact nor change the fields.

A scalar mode with transverse mass m⊥ has the pair-number generating function 1/(1 + (1 − z)q), where z is the generating variable and q = exp(−πm⊥²/eE). The z-derivative of its logarithm at z = 1 is the mode's mean pair number.

With the dimensionless ratio b = πB/E, summing over Landau levels gives pair creation rates per unit volume proportional to 1/(2 sinh b) for the scalar field and 1/tanh b for the Dirac field, with the common prefactor (e²EB/4π²) exp(−πm²/eE). The theorems take these expressions as given.
-/

open Real

namespace PairCreationInParallelElectricAnd

/-- For q > 0, the logarithm of the scalar mode's generating function 1/(1 + (1 − z)q) has z-derivative q at z = 1. This derivative is the mean number of pairs in the mode. -/
theorem scalar_mode_mean_pair_number (q : ℝ) (hq : 0 < q) (hne : 1 + (1 - 1) * q ≠ 0) :
    deriv (fun z ↦ log (1 / (1 + (1 - z) * q))) 1 = q := by
  have hder : HasDerivAt (fun z ↦ log (1 / (1 + (1 - z) * q))) _ 1 :=
    ((hasDerivAt_const _ 1).fun_div ((((hasDerivAt_id' _).const_sub 1).mul_const q).const_add 1) (by positivity)).log (by positivity)
  rw [hder.deriv]
  ring

/-- For b = πB/E > 0, the factor 1/(2 sinh b) of the scalar pair creation rate divided by the factor 1/tanh b of the Dirac rate equals 1/(2 cosh b). -/
theorem scalar_to_dirac_pair_creation_rate_ratio (b : ℝ) (hb : 0 < b) :
    1 / (2 * sinh b) / (1 / tanh b) = 1 / (2 * cosh b) := by
  rw [Real.tanh_eq_sinh_div_cosh]
  field_simp

end PairCreationInParallelElectricAnd
